import Mathlib

/-!
# Poole and Poole–Frenkel barrier lowering between two charged traps

Two traps, each of charge +q when empty, lie at x = 0 and x = s in a dielectric of permittivity ε. An electron in a point-like, unpolarisable level at the first escapes by thermal activation, pushed toward the second by a uniform field F. Put Δ₀ = q²/(πεs), u = x/s and f = qFs/Δ₀. The net barrier lowering in units of Δ₀, including the level shift from the second trap, is the minimum over 0 < u < 1 of

h(u) = 1/(4u) + u/(4(1−u)) + fu.

The minimum marks the barrier top, where f = (1/u² − 1/(1−u)²)/4. The lowering approaches 3/4 + f/2 at weak field (Poole law) and √f at strong field (Poole–Frenkel law). Further, y = 1/2 − u, and r = u/(1−u) is the ratio of the barrier top's distances to the first and second traps.
-/

open Real

namespace PooleAndPooleFrenkelBarrierLowering

/-- At u = 1/2 − y, displaced by y spacings from the midpoint toward the first trap, the function h equals 1/(1 − 4y²) − 1/4 + f/2 − fy. -/
theorem lowering_function_about_midpoint (y f : ℝ) (hy : 0 < y) (hf : 0 < f) (hne : 4 * (1 / 2 - y) ≠ 0)
    (hne1 : 4 * (1 - (1 / 2 - y)) ≠ 0) (hne2 : 1 - 4 * y ^ 2 ≠ 0) :
    1 / (4 * (1 / 2 - y)) + (1 / 2 - y) / (4 * (1 - (1 / 2 - y))) + f * (1 / 2 - y) = 1 / (1 - 4 * y ^ 2) - 1 / 4 + f / 2 - f * y := by
  grind

/-- The function h(u) equals the Poole–Frenkel lowering √f, plus the square term (1 − 2u√f)²/(4u), plus the second trap's contribution u/(4(1 − u)). -/
theorem lowering_function_completed_square (u f : ℝ) (hu : 0 < u) (hf : 0 < f) (hne : 4 * (1 - u) ≠ 0) :
    1 / (4 * u) + u / (4 * (1 - u)) + f * u = √f + (1 - 2 * u * √f) ^ 2 / (4 * u) + u / (4 * (1 - u)) := by
  grind

/-- At u = 1/(2√f), for positive f other than 1/4, the function h takes the value √f + 1/(8√f − 4). -/
theorem lowering_function_where_square_vanishes (f : ℝ) (hf : 0 < f) (hne : 4 * (1 - 1 / (2 * √f)) ≠ 0) (hne1 : 8 * √f - 4 ≠ 0) :
    1 / (4 * (1 / (2 * √f))) + 1 / (2 * √f) / (4 * (1 - 1 / (2 * √f))) + f * (1 / (2 * √f)) = √f + 1 / (8 * √f - 4) := by
  grind

/-- In units of Δ₀, the Poole lowering 3/4 + f/2 exceeds the Poole–Frenkel lowering √f by (√f − 1)²/2 + 1/4. -/
theorem poole_minus_poole_frenkel_lowering (f : ℝ) (hf : 0 < f) :
    3 / 4 + f / 2 - √f = (√f - 1) ^ 2 / 2 + 1 / 4 := by
  grind

/-- With u = r/(1 + r), the reduced field (1/u² − 1/(1 − u)²)/4 that puts the barrier top at u equals (1 + r)²(1 − r²)/(4r²). -/
theorem barrier_top_field_in_distance_ratio (r : ℝ) (hr : 0 < r) (hne : (1 - r / (1 + r)) ^ 2 ≠ 0) :
    (1 / (r / (1 + r)) ^ 2 - 1 / (1 - r / (1 + r)) ^ 2) / 4 = (1 + r) ^ 2 * (1 - r ^ 2) / (4 * r ^ 2) := by
  field_simp
  ring

/-- With u = r/(1 + r), the quantity u²(1/u² − 1/(1 − u)²), which is 4fu² at the barrier top, equals 1 − r². -/
theorem four_f_u_sq_at_barrier_top_eq_one_sub_r_sq (r : ℝ) (hr : 0 < r) (hne : (1 - r / (1 + r)) ^ 2 ≠ 0) :
    (r / (1 + r)) ^ 2 * (1 / (r / (1 + r)) ^ 2 - 1 / (1 - r / (1 + r)) ^ 2) = 1 - r ^ 2 := by
  field_simp
  ring

end PooleAndPooleFrenkelBarrierLowering
